import Mathlib

/-!
# Hydrogen coverage of monohydride and dihydride on Si(100)

On hydrogen-covered Si(100), every surface atom belongs to a monohydride dimer H–Si–Si–H or a dihydride SiH₂. With x dihydrides per dimer, the coverage (hydrogen atoms per surface atom) is θ = (2 + 2x)/(2 + x). Complete decay to monohydride releases the fraction 1 − 1/θ of the hydrogen.

A ring of six surface atoms exchanges H₂ with a reservoir at temperature T. Each dimer formed lowers the grand potential by w, assumed independent of its neighbours, and contributes the weight z = exp(w/(k_B T)). Counting states gives the partition function Z = 1 + 6z + 9z² + 2z³. The mean number of dimers is d = (6z + 18z² + 6z³)/Z, the mean number of dihydrides is 6 − 2d, and the mean coverage is (12 − 2d)/6. The mean composition is the ratio of mean numbers (6 − 2d)/d.
-/

open Real

namespace HydrogenCoverageOfMonohydrideAndDihydride

/-- For x > 0 dihydrides per dimer, the fraction of hydrogen released on complete decay, 1 − 1/θ with θ = (2 + 2x)/(2 + x), equals x/(2 + 2x). -/
theorem released_hydrogen_fraction_from_composition (x : ℝ) (hx : 0 < x) :
    1 - (2 + x) / (2 + 2 * x) = x / (2 + 2 * x) := by
  field_simp
  ring

/-- For a dimer weight z > 0, the mean composition of the six-atom ring, written as 6/d − 2 with d = (6z + 18z² + 6z³)/Z, equals (1 + z)(1 + 3z)/(z(1 + 3z + z²)). -/
theorem ring_mean_composition_from_dimer_weight (z : ℝ) (hz : 0 < z) :
    6 * (1 + 6 * z + 9 * z ^ 2 + 2 * z ^ 3) / (6 * z + 18 * z ^ 2 + 6 * z ^ 3) - 2 = (1 + z) * (1 + 3 * z) / (z * (1 + 3 * z + z ^ 2)) := by
  field_simp
  ring

/-- For a mean dimer number d > 0, the coverage formula (2 + 2x)/(2 + x), evaluated at the mean composition x = (6 − 2d)/d with 2 + x ≠ 0, equals the mean coverage (12 − 2d)/6 of the ring. -/
theorem coverage_at_mean_composition_eq_mean_coverage (d : ℝ) (hd : 0 < d) (hne : 2 + (6 - 2 * d) / d ≠ 0) :
    (2 + 2 * (6 - 2 * d) / d) / (2 + (6 - 2 * d) / d) = (12 - 2 * d) / 6 := by
  field_simp
  ring

end HydrogenCoverageOfMonohydrideAndDihydride
